import Mathlib

/-!
# Mean cluster size in a methylsilanetriol layer on titanium dioxide

Methylsilanetriol on titanium dioxide has three groups per silane that can condense. Siloxane bridges Si–O–Si join silanes into clusters. p is the probability that a group is linked to another silane by such a bridge; a group bonded to the substrate does not count as linked. f is the number of condensable groups per silane, 3 for methylsilanetriol. Groups react independently, clusters have no loops, and the number of silanes is unbounded.

The mean cluster size is the mean number of silanes in the cluster of a randomly picked silane. For (f − 1)p < 1 it is 1 + fp/(1 − (f − 1)p), since a silane reached through a bridge has f − 1 groups left. For f = 3 the gel point, where this mean diverges, is p = 1/2. Wrongly giving each reached silane three remaining groups leads to 1/(1 − 3p) instead.
-/

open Real

namespace MeanClusterSizeInAMethylsilanetriol

/-- The picked silane and the branches behind its f groups, 1 + fp/(1 − (f − 1)p), add up to (1 + p)/(1 − (f − 1)p). -/
theorem mean_cluster_size_closed_form (p f : ℝ) (hp : 0 < p) (hf : 0 < f) (hne : 1 - (f - 1) * p ≠ 0) :
    1 + f * p / (1 - (f - 1) * p) = (1 + p) / (1 - (f - 1) * p) := by
  grind

/-- For silanes with one condensable group, the closed formula equals the average over a lone silane, with probability 1 − p, and a dimer, with probability p. -/
theorem mean_cluster_size_one_group_eq_monomer_dimer_average (p : ℝ) (hp : 0 < p) (hne : 1 - (1 - 1) * p ≠ 0) :
    (1 + p) / (1 - (1 - 1) * p) = (1 - p) * 1 + p * 2 := by
  ring

/-- For silanes with three groups, the miscounted expression 1/(1 − 3p) minus the correct one, (1 + p)/(1 − 2p), is 3p²/((1 − 3p)(1 − 2p)). -/
theorem miscounted_sub_correct_mean_cluster_size (p : ℝ) (hp : 0 < p) (hne : 1 - 3 * p ≠ 0) (hne1 : 1 - 2 * p ≠ 0)
    (hne2 : (1 - 3 * p) * (1 - 2 * p) ≠ 0) :
    1 / (1 - 3 * p) - (1 + p) / (1 - 2 * p) = 3 * p ^ 2 / ((1 - 3 * p) * (1 - 2 * p)) := by
  grind

/-- For silanes with three groups, the expression (1 + p)/(1 − 2p) equals 3/(4(1/2 − p)) − 1/2, where 1/2 − p is the distance to the gel point. -/
theorem mean_cluster_size_from_distance_to_gel_point (p : ℝ) (hp : 0 < p) (hne : 4 * (1 / 2 - p) ≠ 0) (hne1 : 1 - 2 * p ≠ 0) :
    3 / (4 * (1 / 2 - p)) - 1 / 2 = (1 + p) / (1 - 2 * p) := by
  field_simp
  ring

end MeanClusterSizeInAMethylsilanetriol
